import Mathlib

/-!
# Screw dislocation on the interface between two elastic solids

A straight screw dislocation with Burgers vector of length b lies on the planar interface between two perfectly bonded, linear, isotropic half-spaces with shear moduli G1 and G2. In polar coordinates about the line, r is the distance from it and th is the angle θ, which runs from 0 to π in solid 1 and from π to 2π in solid 2. The displacement parallel to the line is taken to be linear in θ in each solid:

w₁ = A₁θ, w₂ = A₁π + A₂(θ − π),

with A₁ = b·G2/(π(G1 + G2)) and A₂ = b·G1/(π(G1 + G2)). The theorems write these expressions out in full. The shear stress σ_θz is G1·(dw₁/dθ)/r in solid 1 and G2·(dw₂/dθ)/r in solid 2. The quantities b, G1, G2 and r are positive.
-/

open Real

namespace ScrewDislocationOnTheInterfaceBetween

/-- The shear stress expressions of the two solids, G1·(dw₁/dθ)/r and G2·(dw₂/dθ)/r, are equal at every distance r > 0 and every angle. In particular, the tractions match across the interface. -/
theorem shear_stress_equal_in_both_solids (b G1 G2 r th : ℝ) (hb : 0 < b) (hG1 : 0 < G1) (hG2 : 0 < G2) (hr : 0 < r) :
    G1 * deriv (fun th ↦ b * G2 / (π * (G1 + G2)) * th) th / r = G2 * deriv (fun th ↦ b * G2 / (π * (G1 + G2)) * π + b * G1 / (π * (G1 + G2)) * (th - π)) th / r := by
  have hder1 : HasDerivAt (fun th ↦ b * G2 / (π * (G1 + G2)) * th) _ th :=
    (hasDerivAt_id' _).const_mul (b * G2 / (π * (G1 + G2)))
  have hder2 : HasDerivAt (fun th ↦ b * G2 / (π * (G1 + G2)) * π + b * G1 / (π * (G1 + G2)) * (th - π)) _ th :=
    (((hasDerivAt_id' _).sub_const π).const_mul (b * G1 / (π * (G1 + G2)))).const_add (b * G2 / (π * (G1 + G2)) * π)
  rw [hder1.deriv, hder2.deriv]
  ring

/-- The displacement jump over one full turn around the line, w₂(2π) − w₁(0), equals the Burgers length b. -/
theorem displacement_jump_eq_burgers_length (b G1 G2 : ℝ) (hb : 0 < b) (hG1 : 0 < G1) (hG2 : 0 < G2) :
    b * G2 / (π * (G1 + G2)) * π + b * G1 / (π * (G1 + G2)) * (2 * π - π) - b * G2 / (π * (G1 + G2)) * 0 = b := by
  field_simp
  ring

end ScrewDislocationOnTheInterfaceBetween
